import Mathlib

/-!
# Package bow with a stiffener bar: rigid and shearing bonds

A symmetric substrate strip carries a die (half length Ls) and, on each overhang, a bar (length ss); x is distance from the centre. All are elastic beams with small slopes, bent by a uniform temperature change ΔT. Bow is the end's height above the centre: W0s with rigid bonds, Wfull with elastically shearing bonds. Rigid bonds give constant curvatures kk (die) and kb (bar), positive concave upward; rhos = Ls(Ls+2ss)/ss². Shearing bonds, with transfer lengths la (die) and lb (bar), multiply curvatures and axial forces by hyperbolic-cosine profiles, and bow contributions by efficiencies etads (die) and etass (bar). Jdie is the die profile's deficit integrated with lever arm Ls+ss−x; Rem is a remainder; chis is the first-order fractional increase in required bar curvature. The bar's rigid-bond tension per width is −em/CC, with mismatch strain em = (α_bar−α_substrate)ΔT and bar–substrate compliance CC.
-/

open Real

namespace PackageBowWithAStiffenerBar

/-- With rigid bonds, the bow is zero when the bar curvature is −rhos·kk. -/
theorem rigid_bond_rule_cancels_bow (Ls ss kk rhos : ℝ) (hLs : 0 < Ls) (hss : 0 < ss)
    (erhos : rhos = Ls * (Ls + 2 * ss) / ss ^ 2) :
    kk * Ls ^ 2 / 2 + kk * Ls * ss + (-rhos) * kk * ss ^ 2 / 2 = 0 := by
  subst erhos
  field_simp
  ring

/-- With rigid bonds and the bar curvature that cancels the bow, the strip's height relative to the centre, at a distance ss²/(Ls+2ss) beyond the die edge, is kk·Ls·(Ls+ss)²/(2(Ls+2ss)). -/
theorem rigid_bond_sag_at_zero_bow (Ls ss kk : ℝ) (hLs : 0 < Ls) (hss : 0 < ss) :
    kk * Ls ^ 2 / 2 + kk * Ls * (ss ^ 2 / (Ls + 2 * ss)) - Ls * (Ls + 2 * ss) / ss ^ 2 * kk * (ss ^ 2 / (Ls + 2 * ss)) ^ 2 / 2 = kk * Ls * (Ls + ss) ^ 2 / (2 * (Ls + 2 * ss)) := by
  field_simp
  ring

/-- With a shearing bond, the profile of curvature and axial force under the die has zero derivative at the centre, x = 0. -/
theorem die_profile_derivative_zero_at_centre (Ls la : ℝ) (hLs : 0 < Ls) (hla : 0 < la) :
    deriv (fun x ↦ 1 - cosh (x / la) / cosh (Ls / la)) 0 = 0 := by
  have hder : HasDerivAt (fun x ↦ 1 - cosh (x / la) / cosh (Ls / la)) _ 0 :=
    (((hasDerivAt_id' _).div_const la).cosh.div_const (cosh (Ls / la))).const_sub 1
  rw [hder.deriv]
  norm_num

/-- With a shearing bond, the profile of curvature and axial force under the die vanishes at the die edge, x = Ls. -/
theorem die_profile_zero_at_edge (Ls la : ℝ) (hLs : 0 < Ls) (hla : 0 < la) :
    1 - cosh (Ls / la) / cosh (Ls / la) = 0 := by
  field_simp
  ring

/-- With a shearing bond, the profile of curvature and axial force under the bar vanishes at the end facing the die, x = Ls. -/
theorem bar_profile_zero_at_inner_end (Ls ss lb : ℝ) (hLs : 0 < Ls) (hss : 0 < ss) (hlb : 0 < lb) :
    1 - cosh ((Ls - Ls - ss / 2) / lb) / cosh (ss / (2 * lb)) = 0 := by
  simp only [Real.sinh_eq, Real.cosh_eq, Real.tanh_eq_sinh_div_cosh]
  field_simp
  ring

/-- With a shearing bond, the profile of curvature and axial force under the bar vanishes at the outer end, x = Ls + ss. -/
theorem bar_profile_zero_at_outer_end (Ls ss lb : ℝ) (hLs : 0 < Ls) (hss : 0 < ss) (hlb : 0 < lb) :
    1 - cosh ((Ls + ss - Ls - ss / 2) / lb) / cosh (ss / (2 * lb)) = 0 := by
  field_simp
  ring

/-- With shearing bonds and nonzero bar efficiency, the bow is zero when the bar's rigid-bond curvature is −rhos·kk·etads/etass. -/
theorem shearing_bond_rule_cancels_bow (Ls ss la lb kk Jdie rhos etads etass : ℝ) (hLs : 0 < Ls) (hss : 0 < ss) (hla : 0 < la)
    (hlb : 0 < lb) (hne : etass ≠ 0)
    (eJdie : Jdie = ss * la * tanh (Ls / la) + la ^ 2 * (1 - 1 / cosh (Ls / la)))
    (erhos : rhos = Ls * (Ls + 2 * ss) / ss ^ 2)
    (eetads : etads = 1 - 2 * Jdie / (rhos * ss ^ 2))
    (eetass : etass = 1 - 2 * lb / ss * tanh (ss / (2 * lb))) :
    ss ^ 2 / 2 * (Ls * (Ls + 2 * ss) / ss ^ 2 * (1 - 2 * (ss * la * tanh (Ls / la) + la ^ 2 * (1 - 1 / cosh (Ls / la))) / (Ls * (Ls + 2 * ss) / ss ^ 2 * ss ^ 2)) * kk + (1 - 2 * lb / ss * tanh (ss / (2 * lb))) * ((-rhos) * kk * etads / etass)) = 0 := by
  subst eetass eetads erhos eJdie
  grind

/-- The bow with shearing bonds is exactly the sum of the rigid-bond bow, the term −ss·(kk·la + kb·lb) linear in the transfer lengths, the quadratic term −kk·la², and the remainder Rem. -/
theorem shearing_bond_bow_decomposition (Ls ss la lb kk kb Rem W0s Jdie rhos etads etass Wfull : ℝ) (hLs : 0 < Ls) (hss : 0 < ss)
    (hla : 0 < la) (hlb : 0 < lb)
    (eRem : Rem = kk * ss * la * (1 - tanh (Ls / la)) + kk * la ^ 2 / cosh (Ls / la) + kb * ss * lb * (1 - tanh (ss / (2 * lb))))
    (eW0s : W0s = kk * Ls ^ 2 / 2 + kk * Ls * ss + kb * ss ^ 2 / 2)
    (eJdie : Jdie = ss * la * tanh (Ls / la) + la ^ 2 * (1 - 1 / cosh (Ls / la)))
    (erhos : rhos = Ls * (Ls + 2 * ss) / ss ^ 2)
    (eetads : etads = 1 - 2 * Jdie / (rhos * ss ^ 2))
    (eetass : etass = 1 - 2 * lb / ss * tanh (ss / (2 * lb)))
    (eWfull : Wfull = ss ^ 2 / 2 * (rhos * etads * kk + etass * kb)) :
    Wfull = W0s - ss * (kk * la + kb * lb) - kk * la ^ 2 + Rem := by
  subst eWfull eetass eetads erhos eJdie eW0s eRem
  field_simp
  ring

/-- For a bar sized by the rigid-bond rule, with curvature −rhos·kk, the first-order correction to the bow equals chis = (2/ss)(lb − la/rhos) times the rigid-bond bow without a bar, rhos·kk·ss²/2. -/
theorem first_order_bow_eq_chi_mul_bare_bow (Ls ss la lb kk rhos chis : ℝ) (hLs : 0 < Ls) (hss : 0 < ss) (hla : 0 < la)
    (hlb : 0 < lb) (erhos : rhos = Ls * (Ls + 2 * ss) / ss ^ 2)
    (echis : chis = 2 / ss * (lb - la / rhos)) :
    (-ss) * (kk * la - rhos * kk * lb) = chis * rhos * kk * ss ^ 2 / 2 := by
  subst echis erhos
  field_simp
  ring

/-- The shear stress in the bar's bond, the x-derivative of the bar's axial force per width, equals em/(CC·lb)·tanh(ss/(2lb)) at the outer end of the bar. -/
theorem bar_bond_shear_stress_at_outer_end (Ls ss lb CC em : ℝ) (hLs : 0 < Ls) (hss : 0 < ss) (hlb : 0 < lb) (hCC : 0 < CC) :
    deriv (fun x ↦ (-em) / CC * (1 - cosh ((x - Ls - ss / 2) / lb) / cosh (ss / (2 * lb)))) (Ls + ss) = em / (CC * lb) * tanh (ss / (2 * lb)) := by
  have hder : HasDerivAt (fun x ↦ (-em) / CC * (1 - cosh ((x - Ls - ss / 2) / lb) / cosh (ss / (2 * lb)))) _ (Ls + ss) :=
    ((((((hasDerivAt_id' _).sub_const Ls).sub_const (ss / 2)).div_const lb).cosh.div_const (cosh (ss / (2 * lb)))).const_sub 1).const_mul ((-em) / CC)
  rw [hder.deriv]
  simp only [Real.sinh_eq, Real.cosh_eq, Real.tanh_eq_sinh_div_cosh]
  field_simp
  ring

end PackageBowWithAStiffenerBar
